import Mathlib

/-!
# Direction weights and an eighth-order Landau model for a cubic ferroelectric

A stress-free cubic ferroelectric in zero field has a free-energy density that depends on the scaled polarisation (p1, p2, p3) through the invariants K1 = p1²+p2²+p3², K2 = p1²p2²+p2²p3²+p3²p1² and K3 = p1²p2²p3². The four-term eighth-order model is Fmod = As·(K1−1)² + Bs·K2 + Cs·K3 + Ds·K2², with coefficients As, Cs, Ds > 0 and Bs of either sign.

The squared components qa, qb, qc, divided by their sum, give the fractions na, nb, nc. The direction invariants na·nb+nb·nc+nc·na and na·nb·nc are called un and vn, or u and v. Along the tetragonal ⟨100⟩, orthorhombic ⟨110⟩ and rhombohedral ⟨111⟩ directions, u equals 0, 1/4 and 1/3. A general direction is assigned the corresponding weights wT = 1−4u+9v, wO = 4(u−9v) and wR = 27v. Finally, Vv = wO/16 + wR/9 − u².
-/

open Real

namespace DirectionWeightsAndAnEighthOrder

/-- For a polarisation with three non-zero components, the tetragonal weight 1 − 4·un + 9·vn equals (na − nb)²(na + nb − nc) + nc(na − nc)(nb − nc). -/
theorem tetragonal_weight_in_fractions (qa qb qc na nb nc un vn : ℝ) (hqa : 0 < qa) (hqb : 0 < qb) (hqc : 0 < qc)
    (ena : na = qa / (qa + qb + qc)) (enb : nb = qb / (qa + qb + qc))
    (enc : nc = qc / (qa + qb + qc)) (eun : un = na * nb + nb * nc + nc * na)
    (evn : vn = na * nb * nc) :
    1 - 4 * un + 9 * vn = (na - nb) ^ 2 * (na + nb - nc) + nc * (na - nc) * (nb - nc) := by
  subst evn eun enc enb ena
  field_simp
  ring

/-- For a polarisation with three non-zero components, the orthorhombic weight 4(un − 9·vn) equals four times the sum of each fraction multiplied by the squared difference of the other two. -/
theorem orthorhombic_weight_in_fractions (qa qb qc na nb nc un vn : ℝ) (hqa : 0 < qa) (hqb : 0 < qb) (hqc : 0 < qc)
    (ena : na = qa / (qa + qb + qc)) (enb : nb = qb / (qa + qb + qc))
    (enc : nc = qc / (qa + qb + qc)) (eun : un = na * nb + nb * nc + nc * na)
    (evn : vn = na * nb * nc) :
    4 * (un - 9 * vn) = 4 * (na * (nb - nc) ^ 2 + nb * (nc - na) ^ 2 + nc * (na - nb) ^ 2) := by
  subst evn eun enc enb ena
  field_simp
  ring

/-- For positive u and v, the tetragonal, orthorhombic and rhombohedral weights add up to 1. -/
theorem weights_sum_to_one (u v wO wR wT : ℝ) (hu : 0 < u) (hv : 0 < v) (ewO : wO = 4 * (u - 9 * v))
    (ewR : wR = 27 * v) (ewT : wT = 1 - 4 * u + 9 * v) :
    wT + wO + wR = 1 := by
  subst ewT ewR ewO
  ring

/-- For positive u and v, the invariant u equals wO/4 + wR/3, the weighted mean of its tetragonal, orthorhombic and rhombohedral values 0, 1/4 and 1/3. -/
theorem u_eq_weighted_mean (u v wO wR : ℝ) (hu : 0 < u) (hv : 0 < v) (ewO : wO = 4 * (u - 9 * v))
    (ewR : wR = 27 * v) :
    wO / 4 + wR / 3 = u := by
  subst ewR ewO
  ring

/-- For positive u and v, Vv is the sum of the squared deviations of 0, 1/4 and 1/3 from u, weighted by wT, wO and wR respectively. -/
theorem vv_eq_weighted_variance (u v wO wR Vv wT : ℝ) (hu : 0 < u) (hv : 0 < v) (ewO : wO = 4 * (u - 9 * v))
    (ewR : wR = 27 * v) (eVv : Vv = wO / 16 + wR / 9 - u ^ 2) (ewT : wT = 1 - 4 * u + 9 * v) :
    Vv = wT * u ^ 2 + wO * (1 / 4 - u) ^ 2 + wR * (1 / 3 - u) ^ 2 := by
  subst ewT eVv ewR ewO
  ring

/-- For v = 0, that is, for a polarisation in a cube plane, and u > 0, the expression wO/16 + wR/9 − u² for Vv reduces to u(1/4 − u). -/
theorem variance_in_cube_plane (u : ℝ) (hu : 0 < u) :
    4 * (u - 9 * 0) / 16 + 27 * 0 / 9 - u ^ 2 = u * (1 / 4 - u) := by
  ring

/-- For positive polarisation components, completing the square in K2 writes the model energy as As·(K1 − 1)² + Ds·(K2 + Bs/(2·Ds))² + Cs·K3 minus the constant Bs²/(4·Ds). -/
theorem model_energy_completed_square (As Cs Ds p1 p2 p3 Bs K1 K2 K3 Fmod : ℝ) (hAs : 0 < As) (hCs : 0 < Cs) (hDs : 0 < Ds)
    (hp1 : 0 < p1) (hp2 : 0 < p2) (hp3 : 0 < p3) (eK1 : K1 = p1 ^ 2 + p2 ^ 2 + p3 ^ 2)
    (eK2 : K2 = p1 ^ 2 * p2 ^ 2 + p2 ^ 2 * p3 ^ 2 + p3 ^ 2 * p1 ^ 2)
    (eK3 : K3 = p1 ^ 2 * p2 ^ 2 * p3 ^ 2)
    (eFmod : Fmod = As * (K1 - 1) ^ 2 + Bs * K2 + Cs * K3 + Ds * K2 ^ 2) :
    Fmod = As * (K1 - 1) ^ 2 + Ds * (K2 + Bs / (2 * Ds)) ^ 2 + Cs * K3 - Bs ^ 2 / (4 * Ds) := by
  subst eFmod eK3 eK2 eK1
  field_simp
  ring

end DirectionWeightsAndAnEighthOrder
